import Mathlib

/-!
# Radio-frequency magnetic force and pressure in the skin layer of an inductive discharge

A uniform plasma with fixed ions and cold, collisional electrons fills x > 0. A weak oscillating field, electric along y and magnetic along z, drives it; there is no static magnetic field.

Here x is depth, t time, ws the angular drive frequency, and nus the electron momentum-transfer frequency. Electrons have mass `mass` and charge −qq. The electric field is Ey = Ea·exp(−als·x)·cos φ, with phase φ = ws·t − bes·x, peak surface amplitude Ea, inverse skin depth als and wavenumber bes. The first-order electron velocity along y is uy. Fsym is the time-averaged magnetic force per electron along x, and qsym the mean power one electron loses through friction. The vacuum wavenumber is kvac = ws/c. The pressure is the mean force density integrated over depth. The theorems take x, t, ws, nus, als, bes, qq, mass, Ea and kvac positive.
-/

open Real

namespace RadioFrequencyMagneticForceAndPressure

/-- The damped wave E_y = Ea·exp(−als·x)·cos φ and the magnetic flux density B_z = Ea·exp(−als·x)·(bes·cos φ + als·sin φ)/ws satisfy Faraday's law, ∂E_y/∂x = −∂B_z/∂t. -/
theorem skin_layer_fields_satisfy_faraday_law (x t ws als bes Ea : ℝ) (hx : 0 < x) (ht : 0 < t) (hws : 0 < ws) (hals : 0 < als)
    (hbes : 0 < bes) (hEa : 0 < Ea) :
    deriv (fun x ↦ Ea * exp ((-als) * x) * cos (ws * t - bes * x)) x = -deriv (fun t ↦ Ea * exp ((-als) * x) * (bes * cos (ws * t - bes * x) + als * sin (ws * t - bes * x)) / ws) t := by
  have hder1 : HasDerivAt (fun x ↦ Ea * exp ((-als) * x) * cos (ws * t - bes * x)) _ x :=
    (((hasDerivAt_id' _).const_mul (-als)).exp.const_mul Ea).fun_mul (((hasDerivAt_id' _).const_mul bes).const_sub (ws * t)).cos
  have hder2 : HasDerivAt (fun t ↦ Ea * exp ((-als) * x) * (bes * cos (ws * t - bes * x) + als * sin (ws * t - bes * x)) / ws) _ t :=
    ((((((hasDerivAt_id' _).const_mul ws).sub_const (bes * x)).cos.const_mul bes).fun_add ((((hasDerivAt_id' _).const_mul ws).sub_const (bes * x)).sin.const_mul als)).const_mul (Ea * exp ((-als) * x))).div_const ws
  rw [hder1.deriv, hder2.deriv]
  field_simp
  ring

/-- The velocity uy = −qq·Ea·exp(−als·x)·(nus·cos φ + ws·sin φ)/[mass·(ws² + nus²)] satisfies the linearized electron equation of motion with friction, mass·(∂uy/∂t + nus·uy) = −qq·Ey. -/
theorem electron_velocity_solves_linearized_equation_of_motion (x t ws nus als bes qq mass Ea Ey uy : ℝ) (hx : 0 < x) (ht : 0 < t) (hws : 0 < ws)
    (hnus : 0 < nus) (hals : 0 < als) (hbes : 0 < bes) (hqq : 0 < qq) (hmass : 0 < mass)
    (hEa : 0 < Ea) (eEy : Ey = Ea * exp ((-als) * x) * cos (ws * t - bes * x))
    (euy : uy = (-qq) * Ea * exp ((-als) * x) * (nus * cos (ws * t - bes * x) + ws * sin (ws * t - bes * x)) / (mass * (ws ^ 2 + nus ^ 2))) :
    mass * (deriv (fun t ↦ (-qq) * Ea * exp ((-als) * x) * (nus * cos (ws * t - bes * x) + ws * sin (ws * t - bes * x)) / (mass * (ws ^ 2 + nus ^ 2))) t + nus * uy) = (-qq) * Ey := by
  subst euy eEy
  have hder : HasDerivAt (fun t ↦ (-qq) * Ea * exp ((-als) * x) * (nus * cos (ws * t - bes * x) + ws * sin (ws * t - bes * x)) / (mass * (ws ^ 2 + nus ^ 2))) _ t :=
    ((((((hasDerivAt_id' _).const_mul ws).sub_const (bes * x)).cos.const_mul nus).fun_add ((((hasDerivAt_id' _).const_mul ws).sub_const (bes * x)).sin.const_mul ws)).const_mul ((-qq) * Ea * exp ((-als) * x))).div_const (mass * (ws ^ 2 + nus ^ 2))
  rw [hder.deriv]
  field_simp
  ring

/-- With the given expressions for the mean force Fsym and the friction power qsym, the force is the sum of a gradient part and an absorption part: Fsym = −dU/dx + bes·qsym/ws. Here U = qq²·Ea²·exp(−2·als·x)/[4·mass·(ws² + nus²)] is the electron's mean kinetic energy of oscillation. -/
theorem mean_force_eq_gradient_part_add_absorption_part (x ws nus als bes qq mass Ea Fsym qsym : ℝ) (hx : 0 < x) (hws : 0 < ws) (hnus : 0 < nus)
    (hals : 0 < als) (hbes : 0 < bes) (hqq : 0 < qq) (hmass : 0 < mass) (hEa : 0 < Ea)
    (eFsym : Fsym = qq ^ 2 * Ea ^ 2 * exp ((-2) * als * x) * (als + nus * bes / ws) / (2 * mass * (ws ^ 2 + nus ^ 2)))
    (eqsym : qsym = nus * qq ^ 2 * Ea ^ 2 * exp ((-2) * als * x) / (2 * mass * (ws ^ 2 + nus ^ 2))) :
    (-deriv (fun x ↦ qq ^ 2 * Ea ^ 2 * exp ((-2) * als * x) / (4 * mass * (ws ^ 2 + nus ^ 2))) x) + bes * qsym / ws = Fsym := by
  subst eqsym eFsym
  have hder : HasDerivAt (fun x ↦ qq ^ 2 * Ea ^ 2 * exp ((-2) * als * x) / (4 * mass * (ws ^ 2 + nus ^ 2))) _ x :=
    (((hasDerivAt_id' _).const_mul ((-2) * als)).exp.const_mul (qq ^ 2 * Ea ^ 2)).div_const (4 * mass * (ws ^ 2 + nus ^ 2))
  rw [hder.deriv]
  field_simp
  ring

/-- The gradient term (als² − bes² + kvac²)/ws² and the absorption term (2·als·bes/ws)·bes/(ws·als) of the pressure, each written without the common factor Ea²/(4μ₀), add up to (als² + bes² + kvac²)/ws². -/
theorem sum_of_gradient_and_absorption_terms_of_pressure (ws als bes kvac : ℝ) (hws : 0 < ws) (hals : 0 < als) (hbes : 0 < bes) (hkvac : 0 < kvac) :
    (als ^ 2 - bes ^ 2 + kvac ^ 2) / ws ^ 2 + 2 * als * bes / ws * bes / (ws * als) = (als ^ 2 + bes ^ 2 + kvac ^ 2) / ws ^ 2 := by
  field_simp
  ring

end RadioFrequencyMagneticForceAndPressure
